import Mathlib

/-!
# Reaction orders and transfer coefficients in oxygen reduction

Oxygen is reduced at an electrode in acid, consuming n electrons, sO oxygen molecules and sH protons. The rate-determining step occurs nu times per overall reaction; the other steps are in equilibrium. Each time, m1 electrons are transferred before it, r1 in it (symmetry factor bs) and q1 after it. By mass action, the logarithms lnjc and lnja of the cathodic and anodic partial current densities are linear in the potential Em (against SHE) and in uO and uH, the logarithms of the oxygen and proton activities. Their constant terms (fixed water activity included) are gc and ga, their orders at fixed Em aO, aH and bO, bH, their transfer coefficients alc and ala. f is F/RT, Eeq the equilibrium potential, lnj0 the logarithm of the exchange current density, eta = Em − Eeq, and U = Em − uH/f the potential on the RHE scale.
-/

open Real

namespace ReactionOrdersAndTransferCoefficientsIn

/-- At the equilibrium potential, the cathodic and anodic partial current densities are equal. -/
theorem partial_currents_equal_at_equilibrium (f bs m1 r1 n nu sO sH aO aH gc ga uO uH Eeq lnj0 : ℝ) (hf : 0 < f) (hbs : 0 < bs)
    (hm1 : 0 < m1) (hr1 : 0 < r1) (hn : 0 < n) (hnu : 0 < nu) (hsO : 0 < sO) (hsH : 0 < sH)
    (haO : 0 < aO) (haH : 0 < aH)
    (eEeq : Eeq = nu / (n * f) * (gc - ga) + (sO * uO + sH * uH) / (n * f))
    (elnj0 : lnj0 = gc + aO * uO + aH * uH - m1 * f * Eeq - r1 * bs * f * Eeq) :
    lnj0 = ga + (aO - sO / nu) * uO + (aH - sH / nu) * uH + (n / nu - m1 - r1) * f * Eeq + r1 * (1 - bs) * f * Eeq := by
  subst elnj0 eEeq
  field_simp
  ring

/-- The logarithm of the ratio of cathodic to anodic partial current density is −n f/nu times the overpotential Em − Eeq. -/
theorem log_current_ratio_eq_neg_overpotential_term (f bs m1 r1 n nu sO sH aO aH Em gc ga uO uH Eeq bH bO q1 lnja lnjc : ℝ) (hf : 0 < f)
    (hbs : 0 < bs) (hm1 : 0 < m1) (hr1 : 0 < r1) (hn : 0 < n) (hnu : 0 < nu) (hsO : 0 < sO)
    (hsH : 0 < sH) (haO : 0 < aO) (haH : 0 < aH)
    (eEeq : Eeq = nu / (n * f) * (gc - ga) + (sO * uO + sH * uH) / (n * f))
    (ebH : bH = aH - sH / nu) (ebO : bO = aO - sO / nu) (eq1 : q1 = n / nu - m1 - r1)
    (elnja : lnja = ga + bO * uO + bH * uH + q1 * f * Em + r1 * (1 - bs) * f * Em)
    (elnjc : lnjc = gc + aO * uO + aH * uH - m1 * f * Em - r1 * bs * f * Em) :
    lnjc - lnja = (-(n * f / nu)) * (Em - Eeq) := by
  subst elnjc elnja eq1 ebO ebH eEeq
  field_simp
  ring

/-- The derivative of ln(anodic/cathodic partial current density) with respect to the potential, divided by f, is n/nu. This is the sum of the two transfer coefficients. -/
theorem transfer_coefficients_sum (f bs m1 r1 n nu sO sH aO aH Em gc ga uO uH : ℝ) (hf : 0 < f) (hbs : 0 < bs)
    (hm1 : 0 < m1) (hr1 : 0 < r1) (hn : 0 < n) (hnu : 0 < nu) (hsO : 0 < sO) (hsH : 0 < sH)
    (haO : 0 < aO) (haH : 0 < aH) :
    deriv (fun Em ↦ ga + (aO - sO / nu) * uO + (aH - sH / nu) * uH + (n / nu - m1 - r1) * f * Em + r1 * (1 - bs) * f * Em - (gc + aO * uO + aH * uH - m1 * f * Em - r1 * bs * f * Em)) Em / f = n / nu := by
  have hder : HasDerivAt (fun Em ↦ ga + (aO - sO / nu) * uO + (aH - sH / nu) * uH + (n / nu - m1 - r1) * f * Em + r1 * (1 - bs) * f * Em - (gc + aO * uO + aH * uH - m1 * f * Em - r1 * bs * f * Em)) _ Em :=
    ((((hasDerivAt_id' _).const_mul ((n / nu - m1 - r1) * f)).const_add (ga + (aO - sO / nu) * uO + (aH - sH / nu) * uH)).fun_add ((hasDerivAt_id' _).const_mul (r1 * (1 - bs) * f))).fun_sub ((((hasDerivAt_id' _).const_mul (m1 * f)).const_sub (gc + aO * uO + aH * uH)).fun_sub ((hasDerivAt_id' _).const_mul (r1 * bs * f)))
  rw [hder.deriv]
  field_simp
  ring

/-- At fixed electrode potential, the cathodic oxygen order minus the anodic one is sO/nu. -/
theorem oxygen_order_difference_at_fixed_potential (f bs m1 r1 n nu sO sH aO aH Em gc ga uO uH : ℝ) (hf : 0 < f) (hbs : 0 < bs)
    (hm1 : 0 < m1) (hr1 : 0 < r1) (hn : 0 < n) (hnu : 0 < nu) (hsO : 0 < sO) (hsH : 0 < sH)
    (haO : 0 < aO) (haH : 0 < aH) :
    deriv (fun uO ↦ gc + aO * uO + aH * uH - m1 * f * Em - r1 * bs * f * Em - (ga + (aO - sO / nu) * uO + (aH - sH / nu) * uH + (n / nu - m1 - r1) * f * Em + r1 * (1 - bs) * f * Em)) uO = sO / nu := by
  have hder : HasDerivAt (fun uO ↦ gc + aO * uO + aH * uH - m1 * f * Em - r1 * bs * f * Em - (ga + (aO - sO / nu) * uO + (aH - sH / nu) * uH + (n / nu - m1 - r1) * f * Em + r1 * (1 - bs) * f * Em)) _ uO :=
    ((((((hasDerivAt_id' _).const_mul aO).const_add gc).add_const (aH * uH)).sub_const (m1 * f * Em)).sub_const (r1 * bs * f * Em)).fun_sub ((((((hasDerivAt_id' _).const_mul (aO - sO / nu)).const_add ga).add_const ((aH - sH / nu) * uH)).add_const ((n / nu - m1 - r1) * f * Em)).add_const (r1 * (1 - bs) * f * Em))
  rw [hder.deriv]
  ring

/-- The order of the exchange current density in oxygen is the cathodic order at fixed potential minus alc sO/n. -/
theorem exchange_current_oxygen_order (f bs m1 r1 n nu sO sH aO aH gc ga uO uH alc : ℝ) (hf : 0 < f) (hbs : 0 < bs)
    (hm1 : 0 < m1) (hr1 : 0 < r1) (hn : 0 < n) (hnu : 0 < nu) (hsO : 0 < sO) (hsH : 0 < sH)
    (haO : 0 < aO) (haH : 0 < aH) (ealc : alc = m1 + r1 * bs) :
    deriv (fun uO ↦ gc + aO * uO + aH * uH - m1 * f * (nu / (n * f) * (gc - ga) + (sO * uO + sH * uH) / (n * f)) - r1 * bs * f * (nu / (n * f) * (gc - ga) + (sO * uO + sH * uH) / (n * f))) uO = aO - alc * sO / n := by
  subst ealc
  have hder : HasDerivAt (fun uO ↦ gc + aO * uO + aH * uH - m1 * f * (nu / (n * f) * (gc - ga) + (sO * uO + sH * uH) / (n * f)) - r1 * bs * f * (nu / (n * f) * (gc - ga) + (sO * uO + sH * uH) / (n * f))) _ uO :=
    (((((hasDerivAt_id' _).const_mul aO).const_add gc).add_const (aH * uH)).fun_sub ((((((hasDerivAt_id' _).const_mul sO).add_const (sH * uH)).div_const (n * f)).const_add (nu / (n * f) * (gc - ga))).const_mul (m1 * f))).fun_sub ((((((hasDerivAt_id' _).const_mul sO).add_const (sH * uH)).div_const (n * f)).const_add (nu / (n * f) * (gc - ga))).const_mul (r1 * bs * f))
  rw [hder.deriv]
  field_simp
  ring

/-- The order of the exchange current density in protons is the anodic order at fixed potential plus ala sH/n. -/
theorem exchange_current_proton_order_from_anodic (f bs m1 r1 n nu sO sH aO aH gc ga uO uH q1 ala bH : ℝ) (hf : 0 < f) (hbs : 0 < bs)
    (hm1 : 0 < m1) (hr1 : 0 < r1) (hn : 0 < n) (hnu : 0 < nu) (hsO : 0 < sO) (hsH : 0 < sH)
    (haO : 0 < aO) (haH : 0 < aH) (eq1 : q1 = n / nu - m1 - r1)
    (eala : ala = q1 + r1 * (1 - bs)) (ebH : bH = aH - sH / nu) :
    deriv (fun uH ↦ gc + aO * uO + aH * uH - m1 * f * (nu / (n * f) * (gc - ga) + (sO * uO + sH * uH) / (n * f)) - r1 * bs * f * (nu / (n * f) * (gc - ga) + (sO * uO + sH * uH) / (n * f))) uH = bH + ala * sH / n := by
  subst ebH eala eq1
  have hder : HasDerivAt (fun uH ↦ gc + aO * uO + aH * uH - m1 * f * (nu / (n * f) * (gc - ga) + (sO * uO + sH * uH) / (n * f)) - r1 * bs * f * (nu / (n * f) * (gc - ga) + (sO * uO + sH * uH) / (n * f))) _ uH :=
    ((((hasDerivAt_id' _).const_mul aH).const_add (gc + aO * uO)).fun_sub ((((((hasDerivAt_id' _).const_mul sH).const_add (sO * uO)).div_const (n * f)).const_add (nu / (n * f) * (gc - ga))).const_mul (m1 * f))).fun_sub ((((((hasDerivAt_id' _).const_mul sH).const_add (sO * uO)).div_const (n * f)).const_add (nu / (n * f) * (gc - ga))).const_mul (r1 * bs * f))
  rw [hder.deriv]
  field_simp
  ring

/-- The logarithm of the exchange current density is a weighted mean of the potential-free parts of lnjc and lnja. The cathodic part has the weight ala nu/n and the anodic part the weight alc nu/n. -/
theorem log_exchange_current_as_weighted_mean (f bs m1 r1 n nu sO sH aO aH gc ga uO uH q1 ala alc bH bO Eeq lnj0 : ℝ) (hf : 0 < f)
    (hbs : 0 < bs) (hm1 : 0 < m1) (hr1 : 0 < r1) (hn : 0 < n) (hnu : 0 < nu) (hsO : 0 < sO)
    (hsH : 0 < sH) (haO : 0 < aO) (haH : 0 < aH) (eq1 : q1 = n / nu - m1 - r1)
    (eala : ala = q1 + r1 * (1 - bs)) (ealc : alc = m1 + r1 * bs) (ebH : bH = aH - sH / nu)
    (ebO : bO = aO - sO / nu)
    (eEeq : Eeq = nu / (n * f) * (gc - ga) + (sO * uO + sH * uH) / (n * f))
    (elnj0 : lnj0 = gc + aO * uO + aH * uH - m1 * f * Eeq - r1 * bs * f * Eeq) :
    lnj0 = nu / n * (ala * gc + alc * ga + (ala * aO + alc * bO) * uO + (ala * aH + alc * bH) * uH) := by
  subst elnj0 eEeq ebO ebH ealc eala eq1
  field_simp
  ring

/-- At fixed overpotential, the oxygen order of the cathodic partial current density is aO − alc sO/n. -/
theorem cathodic_oxygen_order_at_fixed_overpotential (f bs m1 r1 n nu sO sH aO aH eta gc ga uO uH alc : ℝ) (hf : 0 < f) (hbs : 0 < bs)
    (hm1 : 0 < m1) (hr1 : 0 < r1) (hn : 0 < n) (hnu : 0 < nu) (hsO : 0 < sO) (hsH : 0 < sH)
    (haO : 0 < aO) (haH : 0 < aH) (ealc : alc = m1 + r1 * bs) :
    deriv (fun uO ↦ gc + aO * uO + aH * uH - m1 * f * (nu / (n * f) * (gc - ga) + (sO * uO + sH * uH) / (n * f) + eta) - r1 * bs * f * (nu / (n * f) * (gc - ga) + (sO * uO + sH * uH) / (n * f) + eta)) uO = aO - alc * sO / n := by
  subst ealc
  have hder : HasDerivAt (fun uO ↦ gc + aO * uO + aH * uH - m1 * f * (nu / (n * f) * (gc - ga) + (sO * uO + sH * uH) / (n * f) + eta) - r1 * bs * f * (nu / (n * f) * (gc - ga) + (sO * uO + sH * uH) / (n * f) + eta)) _ uO :=
    (((((hasDerivAt_id' _).const_mul aO).const_add gc).add_const (aH * uH)).fun_sub (((((((hasDerivAt_id' _).const_mul sO).add_const (sH * uH)).div_const (n * f)).const_add (nu / (n * f) * (gc - ga))).add_const eta).const_mul (m1 * f))).fun_sub (((((((hasDerivAt_id' _).const_mul sO).add_const (sH * uH)).div_const (n * f)).const_add (nu / (n * f) * (gc - ga))).add_const eta).const_mul (r1 * bs * f))
  rw [hder.deriv]
  field_simp
  ring

/-- At fixed overpotential, the oxygen order of the anodic partial current density is aO − alc sO/n, expressed through the cathodic order and transfer coefficient. -/
theorem anodic_oxygen_order_at_fixed_overpotential (f bs m1 r1 n nu sO sH aO aH eta gc ga uO uH alc : ℝ) (hf : 0 < f) (hbs : 0 < bs)
    (hm1 : 0 < m1) (hr1 : 0 < r1) (hn : 0 < n) (hnu : 0 < nu) (hsO : 0 < sO) (hsH : 0 < sH)
    (haO : 0 < aO) (haH : 0 < aH) (ealc : alc = m1 + r1 * bs) :
    deriv (fun uO ↦ ga + (aO - sO / nu) * uO + (aH - sH / nu) * uH + (n / nu - m1 - r1) * f * (nu / (n * f) * (gc - ga) + (sO * uO + sH * uH) / (n * f) + eta) + r1 * (1 - bs) * f * (nu / (n * f) * (gc - ga) + (sO * uO + sH * uH) / (n * f) + eta)) uO = aO - alc * sO / n := by
  subst ealc
  have hder : HasDerivAt (fun uO ↦ ga + (aO - sO / nu) * uO + (aH - sH / nu) * uH + (n / nu - m1 - r1) * f * (nu / (n * f) * (gc - ga) + (sO * uO + sH * uH) / (n * f) + eta) + r1 * (1 - bs) * f * (nu / (n * f) * (gc - ga) + (sO * uO + sH * uH) / (n * f) + eta)) _ uO :=
    (((((hasDerivAt_id' _).const_mul (aO - sO / nu)).const_add ga).add_const ((aH - sH / nu) * uH)).fun_add (((((((hasDerivAt_id' _).const_mul sO).add_const (sH * uH)).div_const (n * f)).const_add (nu / (n * f) * (gc - ga))).add_const eta).const_mul ((n / nu - m1 - r1) * f))).fun_add (((((((hasDerivAt_id' _).const_mul sO).add_const (sH * uH)).div_const (n * f)).const_add (nu / (n * f) * (gc - ga))).add_const eta).const_mul (r1 * (1 - bs) * f))
  rw [hder.deriv]
  field_simp
  ring

/-- At fixed potential on the RHE scale, the proton order of the cathodic partial current density is its order at fixed Em minus the cathodic transfer coefficient. -/
theorem cathodic_proton_order_at_fixed_rhe_potential (f bs m1 r1 aO aH U gc uO uH alc : ℝ) (hf : 0 < f) (hbs : 0 < bs) (hm1 : 0 < m1)
    (hr1 : 0 < r1) (haO : 0 < aO) (haH : 0 < aH) (ealc : alc = m1 + r1 * bs) :
    deriv (fun uH ↦ gc + aO * uO + aH * uH - m1 * f * (U + uH / f) - r1 * bs * f * (U + uH / f)) uH = aH - alc := by
  subst ealc
  have hder : HasDerivAt (fun uH ↦ gc + aO * uO + aH * uH - m1 * f * (U + uH / f) - r1 * bs * f * (U + uH / f)) _ uH :=
    ((((hasDerivAt_id' _).const_mul aH).const_add (gc + aO * uO)).fun_sub ((((hasDerivAt_id' _).div_const f).const_add U).const_mul (m1 * f))).fun_sub ((((hasDerivAt_id' _).div_const f).const_add U).const_mul (r1 * bs * f))
  rw [hder.deriv]
  field_simp
  ring

/-- At fixed potential on the RHE scale, the proton order of the anodic partial current density is its order at fixed Em plus the anodic transfer coefficient. -/
theorem anodic_proton_order_at_fixed_rhe_potential (f bs m1 r1 n nu sO sH aO aH U ga uO uH q1 ala bH : ℝ) (hf : 0 < f) (hbs : 0 < bs)
    (hm1 : 0 < m1) (hr1 : 0 < r1) (hn : 0 < n) (hnu : 0 < nu) (hsO : 0 < sO) (hsH : 0 < sH)
    (haO : 0 < aO) (haH : 0 < aH) (eq1 : q1 = n / nu - m1 - r1)
    (eala : ala = q1 + r1 * (1 - bs)) (ebH : bH = aH - sH / nu) :
    deriv (fun uH ↦ ga + (aO - sO / nu) * uO + (aH - sH / nu) * uH + (n / nu - m1 - r1) * f * (U + uH / f) + r1 * (1 - bs) * f * (U + uH / f)) uH = bH + ala := by
  subst ebH eala eq1
  have hder : HasDerivAt (fun uH ↦ ga + (aO - sO / nu) * uO + (aH - sH / nu) * uH + (n / nu - m1 - r1) * f * (U + uH / f) + r1 * (1 - bs) * f * (U + uH / f)) _ uH :=
    ((((hasDerivAt_id' _).const_mul (aH - sH / nu)).const_add (ga + (aO - sO / nu) * uO)).fun_add ((((hasDerivAt_id' _).div_const f).const_add U).const_mul ((n / nu - m1 - r1) * f))).fun_add ((((hasDerivAt_id' _).div_const f).const_add U).const_mul (r1 * (1 - bs) * f))
  rw [hder.deriv]
  field_simp
  ring

end ReactionOrdersAndTransferCoefficientsIn
